import Mathlib

/-!
# Bias dependence of telegraph time constants for an oxide trap

One electron trap sits in the charge-free tunnel oxide of a floating-gate cell, in equilibrium with the channel. The oxide has thickness tt, and the trap lies at distance xx from the channel interface. The potential is linear across the oxide, from the surface potential ps at the channel to the floating-gate potential vg. The control-gate voltage is v. The floating gate has capacitances cg to the control gate, co to the channel surface and cp to terminals at fixed voltage; qf is its fixed charge, with constant offsets absorbed. The trap level is e0 minus q times the potential at the trap, where q is the elementary charge and e0 does not depend on bias. ef is the Fermi level of the channel, th the thermal energy k_B·T, and d0 and d1 are the degeneracies of the empty and the filled trap. The ratio of mean capture time to mean emission time is d0/d1 · exp((trap level − ef)/th).
-/

open Real

namespace BiasDependenceOfTelegraphTimeConstants

/-- If the floating-gate potential is (qf + cg·v + co·ps)/(cg + co + cp), the charges on the three capacitances add up to qf. -/
theorem floating_gate_potential_satisfies_charge_balance (ps cg co cp qf v vg : ℝ) (hcg : 0 < cg) (hco : 0 < co) (hcp : 0 < cp) (hqf : 0 < qf)
    (hv : 0 < v) (evg : vg = (qf + cg * v + co * ps) / (cg + co + cp)) :
    cg * (vg - v) + cp * vg + co * (vg - ps) = qf := by
  subst evg
  field_simp
  ring

/-- At fixed surface potential and floating-gate charge, the derivative of the logarithm of the capture-to-emission time ratio with respect to the control-gate voltage is −(q·g/th)·xx/tt, with the coupling ratio g = cg/(cg + co + cp). -/
theorem deriv_log_capture_emission_ratio_wrt_control_gate_voltage (d0 d1 ef th ps cg co cp qf v q xx tt e0 : ℝ) (hd0 : 0 < d0) (hd1 : 0 < d1)
    (hef : 0 < ef) (hth : 0 < th) (hcg : 0 < cg) (hco : 0 < co) (hcp : 0 < cp) (hqf : 0 < qf)
    (hv : 0 < v) (hq : 0 < q) (hxx : 0 < xx) (htt : 0 < tt) (he0 : 0 < e0) :
    deriv (fun v ↦ log (d0 / d1 * exp ((e0 - q * (ps + ((qf + cg * v + co * ps) / (cg + co + cp) - ps) * xx / tt) - ef) / th))) v = (-(q * cg / (cg + co + cp) / th)) * xx / tt := by
  have hder : HasDerivAt (fun v ↦ log (d0 / d1 * exp ((e0 - q * (ps + ((qf + cg * v + co * ps) / (cg + co + cp) - ps) * xx / tt) - ef) / th))) _ v :=
    ((((((((((((((hasDerivAt_id' _).const_mul cg).const_add qf).add_const (co * ps)).div_const (cg + co + cp)).sub_const ps).mul_const xx).div_const tt).const_add ps).const_mul q).const_sub e0).sub_const ef).div_const th).exp.const_mul (d0 / d1)).log (by positivity)
  rw [hder.deriv]
  field_simp

end BiasDependenceOfTelegraphTimeConstants
